import Mathlib

/-!
# The spin-lag factor of a charged particle in an electrostatic bend

A particle of mass m moves classically under the Lorentz force. It has a magnetic moment with constant g-factor and no electric dipole moment, and its spin obeys the Bargmann–Michel–Telegdi equation. In a planar electrostatic bend at constant speed, the momentum turns by an angle θ. The in-plane part of the rest-frame spin then turns by −Kθ relative to the momentum and by (1 − K)θ against the laboratory axes, where K = 1/γ − aγβ². The theorems take this expression as given and prove algebraic identities for it.

The symbol an is the anomaly a = g/2 − 1; p = γβ > 0 is the momentum in units of mc; gm = √(1 + p²) is the Lorentz factor γ; bt = p/gm is the speed β in units of c; Kp is the factor K.
-/

open Real

namespace TheSpinLagFactorOfA

/-- The factor K = 1/γ − aγβ² equals γ(1 − (1 + a)β²), which is γ(1 − gβ²/2). -/
theorem spin_lag_factor_in_terms_of_g_factor (an p gm bt Kp : ℝ) (hp : 0 < p) (egm : gm = √(1 + p ^ 2)) (ebt : bt = p / gm)
    (eKp : Kp = 1 / gm - an * gm * bt ^ 2) :
    Kp = gm * (1 - (1 + an) * bt ^ 2) := by
  subst eKp ebt egm
  field_simp
  rw [Real.sq_sqrt (by positivity)]
  ring

/-- Written with the anomaly and the Lorentz factor alone, the factor K = 1/γ − aγβ² is (1 + a)/γ − aγ. -/
theorem spin_lag_factor_in_terms_of_anomaly_and_lorentz_factor (an p gm bt Kp : ℝ) (hp : 0 < p) (egm : gm = √(1 + p ^ 2)) (ebt : bt = p / gm)
    (eKp : Kp = 1 / gm - an * gm * bt ^ 2) :
    Kp = (1 + an) / gm - an * gm := by
  subst eKp ebt egm
  field_simp
  rw [Real.sq_sqrt (by positivity)]
  ring

/-- The factor 1 − K, the turn of the spin against the laboratory axes per unit bend angle, equals the torque term (1 + a)γβ² minus the Thomas precession term γ − 1. -/
theorem one_minus_spin_lag_factor_eq_torque_term_minus_thomas_term (an p gm bt Kp : ℝ) (hp : 0 < p) (egm : gm = √(1 + p ^ 2)) (ebt : bt = p / gm)
    (eKp : Kp = 1 / gm - an * gm * bt ^ 2) :
    1 - Kp = (1 + an) * gm * bt ^ 2 - (gm - 1) := by
  subst eKp ebt egm
  grind

end TheSpinLagFactorOfA
